import Mathlib

/-!
# Trap-assisted recombination and diffusion leakage in a reverse-biased junction

A reverse-biased n⁺–p junction leaks in steady state, with pairs generated and recombining through one trap level. Here n and p are the electron and hole densities, a and b the electron and hole capture times, and n1 and p1 the densities that set electron and hole emission (detailed balance gives n1·p1 = nᵢ², with nᵢ the intrinsic density). The steady fraction of traps holding an electron is occ = (b·n + a·p1)/Den, where Den = b(n + n1) + a(p + p1).

In the neutral p region, taken as field-free and semi-infinite, x is the distance from the edge of the depleted layer. The excess electron density is taken as −g·exp(−x/Ls), where g is the size of the electron deficit at the edge and Ls the diffusion length. Ds is the electron diffusivity. All parameters are positive.
-/

open Real

namespace TrapAssistedRecombinationAndDiffusionLeakage

/-- At the trap occupation occ, electron capture minus emission per unit volume and time equals the Shockley–Read–Hall rate (n·p − n1·p1)/Den. -/
theorem net_electron_capture_eq_shockley_read_hall_rate (a b n p n1 p1 Den occ : ℝ) (ha : 0 < a) (hb : 0 < b) (hn : 0 < n) (hp : 0 < p)
    (hn1 : 0 < n1) (hp1 : 0 < p1) (eDen : Den = b * (n + n1) + a * (p + p1))
    (eocc : occ = (b * n + a * p1) / Den) :
    (n * (1 - occ) - n1 * occ) / a = (n * p - n1 * p1) / Den := by
  subst eocc eDen
  field_simp
  ring

/-- At the trap occupation occ, hole capture minus emission per unit volume and time equals the same Shockley–Read–Hall rate (n·p − n1·p1)/Den. -/
theorem net_hole_capture_eq_shockley_read_hall_rate (a b n p n1 p1 Den occ : ℝ) (ha : 0 < a) (hb : 0 < b) (hn : 0 < n) (hp : 0 < p)
    (hn1 : 0 < n1) (hp1 : 0 < p1) (eDen : Den = b * (n + n1) + a * (p + p1))
    (eocc : occ = (b * n + a * p1) / Den) :
    (p * occ - p1 * (1 - occ)) / b = (n * p - n1 * p1) / Den := by
  subst eocc eDen
  field_simp
  ring

/-- For the excess electron density −g·exp(−x/Ls), the diffusion flux towards the depleted layer, Ds times the derivative of this density with respect to x, equals g·Ds/Ls at the edge x = 0. -/
theorem electron_diffusion_flux_at_depletion_edge (g Ls Ds : ℝ) (hg : 0 < g) (hLs : 0 < Ls) (hDs : 0 < Ds) :
    Ds * deriv (fun x ↦ (-g) * exp ((-x) / Ls)) 0 = g * Ds / Ls := by
  have hder : HasDerivAt (fun x ↦ (-g) * exp ((-x) / Ls)) _ 0 :=
    ((hasDerivAt_id' _).fun_neg.div_const Ls).exp.const_mul (-g)
  rw [hder.deriv]
  simp
  ring

end TrapAssistedRecombinationAndDiffusionLeakage
